import Mathlib

/-!
# Etching of silicon by hydrogen chloride: coverage kinetics and degrees of rate control

Silicon is etched by Si + 2HCl → SiCl₂ + H₂. HCl adsorbs irreversibly on two vacant sites; SiCl₂ and H₂ desorb irreversibly from pairs of adsorbed atoms. Sites are equivalent and independently occupied.

x and y are the Cl and H coverages, and 1−x−y is the vacant fraction. qC and qH are the SiCl₂ and H₂ desorption constants, in events per site and unit time. qP = kₐP/2, with adsorption constant kₐ and HCl pressure P. The rate equations are dx/dt = 2qP(1−x−y)² − 2qC·x² and dy/dt = 2qP(1−x−y)² − 2qH·y². Define Φ = (2/3)(qC·x³ + qH·y³ + qP(1−x−y)³).

The steady state is taken as given: with S = 1/√qC + 1/√qH + 1/√qP, the Si removal rate per site is R = S⁻², and the Cl and H coverages are (1/√qC)/S and (1/√qH)/S. Finally, ep = √(qC/qH) + √(qC/qP), so R = qC/(1+ep)².
-/

open Real

namespace EtchingOfSiliconByHydrogenChloride

/-- Minus the partial derivative of Φ with respect to the chlorine coverage x, at fixed y, equals 2qP(1−x−y)² − 2qC·x², the right-hand side of the rate equation for chlorine. -/
theorem neg_deriv_potential_eq_chlorine_coverage_rate (x y qC qH qP : ℝ) (hx : 0 < x) (hy : 0 < y) (hqC : 0 < qC) (hqH : 0 < qH) (hqP : 0 < qP) :
    -deriv (fun x ↦ 2 * (qC * x ^ 3 + qH * y ^ 3 + qP * (1 - x - y) ^ 3) / 3) x = 2 * qP * (1 - x - y) ^ 2 - 2 * qC * x ^ 2 := by
  have hder : HasDerivAt (fun x ↦ 2 * (qC * x ^ 3 + qH * y ^ 3 + qP * (1 - x - y) ^ 3) / 3) _ x :=
    ((((((hasDerivAt_id' _).fun_pow 3).const_mul qC).add_const (qH * y ^ 3)).fun_add (((((hasDerivAt_id' _).const_sub 1).sub_const y).fun_pow 3).const_mul qP)).const_mul 2).div_const 3
  rw [hder.deriv]
  ring

/-- Minus the partial derivative of Φ with respect to the hydrogen coverage y, at fixed x, equals 2qP(1−x−y)² − 2qH·y², the right-hand side of the rate equation for hydrogen. -/
theorem neg_deriv_potential_eq_hydrogen_coverage_rate (x y qC qH qP : ℝ) (hx : 0 < x) (hy : 0 < y) (hqC : 0 < qC) (hqH : 0 < qH) (hqP : 0 < qP) :
    -deriv (fun y ↦ 2 * (qC * x ^ 3 + qH * y ^ 3 + qP * (1 - x - y) ^ 3) / 3) y = 2 * qP * (1 - x - y) ^ 2 - 2 * qH * y ^ 2 := by
  have hder : HasDerivAt (fun y ↦ 2 * (qC * x ^ 3 + qH * y ^ 3 + qP * (1 - x - y) ^ 3) / 3) _ y :=
    ((((((hasDerivAt_id' _).fun_pow 3).const_mul qH).const_add (qC * x ^ 3)).fun_add ((((hasDerivAt_id' _).const_sub (1 - x)).fun_pow 3).const_mul qP)).const_mul 2).div_const 3
  rw [hder.deriv]
  ring

/-- The degree of rate control of SiCl₂ desorption, qC·∂(ln R)/∂qC with ln R = −2 ln S and with qH and qP fixed, equals (1/√qC)/S, the steady chlorine coverage. -/
theorem sicl2_desorption_degree_of_control_eq_chlorine_coverage (qC qH qP : ℝ) (hqC : 0 < qC) (hqH : 0 < qH) (hqP : 0 < qP) :
    qC * deriv (fun qC ↦ (-2) * log (1 / √qC + 1 / √qH + 1 / √qP)) qC = 1 / √qC / (1 / √qC + 1 / √qH + 1 / √qP) := by
  have hder : HasDerivAt (fun qC ↦ (-2) * log (1 / √qC + 1 / √qH + 1 / √qP)) _ qC :=
    (((((hasDerivAt_const _ 1).fun_div ((hasDerivAt_id' _).sqrt (by positivity)) (by positivity)).add_const (1 / √qH)).add_const (1 / √qP)).log (by positivity)).const_mul (-2)
  rw [hder.deriv]
  field_simp
  rw [Real.sq_sqrt (by positivity)]
  ring

/-- The degree of rate control of H₂ desorption, qH·∂(ln R)/∂qH with ln R = −2 ln S and with qC and qP fixed, equals (1/√qH)/S, the steady hydrogen coverage. -/
theorem h2_desorption_degree_of_control_eq_hydrogen_coverage (qC qH qP : ℝ) (hqC : 0 < qC) (hqH : 0 < qH) (hqP : 0 < qP) :
    qH * deriv (fun qH ↦ (-2) * log (1 / √qC + 1 / √qH + 1 / √qP)) qH = 1 / √qH / (1 / √qC + 1 / √qH + 1 / √qP) := by
  have hder : HasDerivAt (fun qH ↦ (-2) * log (1 / √qC + 1 / √qH + 1 / √qP)) _ qH :=
    (((((hasDerivAt_const _ 1).fun_div ((hasDerivAt_id' _).sqrt (by positivity)) (by positivity)).const_add (1 / √qC)).add_const (1 / √qP)).log (by positivity)).const_mul (-2)
  rw [hder.deriv]
  field_simp
  rw [Real.sq_sqrt (by positivity)]
  ring

/-- The product of 1 − 2ep and (1+ep)², the latter being the ratio qC/R, expands to 1 − 3ep² − 2ep³. -/
theorem one_sub_two_ep_mul_one_add_ep_sq_expansion (ep : ℝ) (hep : 0 < ep) :
    (1 - 2 * ep) * (1 + ep) ^ 2 = 1 - 3 * ep ^ 2 - 2 * ep ^ 3 := by
  ring

end EtchingOfSiliconByHydrogenChloride
